import Mathlib

/-!
# Velocity-selected resonances in a Doppler-broadened molecular cascade

A weak probe (transition 1–2) and a collinear coupling field (2–3, resonant at rest) drive a molecular cascade, with signed wave numbers k₁ > 0 and k₂. The rotating-wave approximation and first-order Doppler shifts are assumed. Both x and xr denote −k₁/k₂; u = −k₂v for axial velocity v; d is the probe detuning and om the coupling Rabi frequency. The one- and two-photon detunings are d − x·u and d + (1 − x)·u. Their product minus om²/4 is Pq, which vanishes at undamped resonance. For 0 < xr < 1, no molecule is resonant when |d| < om·√(xr(1 − xr)); ut is the resonant u at this gap's upper edge. Levels 2 and 3 decay out of the cascade; ga and gb are half their population decay rates. Gx = x·gb + (1 − x)·ga and ex = x·gb − (1 − x)·ga.
-/

open Real

namespace VelocitySelectedResonancesInADoppler

/-- The product of the one- and two-photon detunings minus om²/4 expands in the Doppler shift u as −x(1 − x)·u² + (1 − 2x)·d·u + d² − om²/4. -/
theorem resonance_expression_quadratic_in_doppler_shift (x d u om Pq : ℝ) (hom : 0 < om)
    (ePq : Pq = (d - x * u) * (d + (1 - x) * u) - om ^ 2 / 4) :
    Pq = (-x) * (1 - x) * u ^ 2 + (1 - 2 * x) * d * u + d ^ 2 - om ^ 2 / 4 := by
  subst ePq
  ring

/-- For 0 < xr < 1, at the probe detuning om·√(xr(1 − xr)) and the Doppler shift ut = −(2xr − 1)·om/(2√(xr(1 − xr))), the one-photon detuning divided by the two-photon detuning (assumed nonzero) equals xr/(1 − xr). -/
theorem detuning_ratio_at_upper_gap_edge (om xr ut : ℝ) (hom : 0 < om) (hxr : 0 < xr) (hne : 2 * √(xr * (1 - xr)) ≠ 0)
    (hne1 : om * √(xr * (1 - xr)) + (1 - xr) * ut ≠ 0) (hne2 : 1 - xr ≠ 0)
    (eut : ut = (-(2 * xr - 1)) * om / (2 * √(xr * (1 - xr)))) :
    (om * √(xr * (1 - xr)) - xr * ut) / (om * √(xr * (1 - xr)) + (1 - xr) * ut) = xr / (1 - xr) := by
  subst eut
  grind

/-- The weighted sum Gx and the weighted difference ex of the two damping rates satisfy Gx² − ex² = 4x(1 − x)·ga·gb. -/
theorem difference_of_squared_damping_combinations (x ga gb Gx ex : ℝ) (hga : 0 < ga) (hgb : 0 < gb) (eGx : Gx = x * gb + (1 - x) * ga)
    (eex : ex = x * gb - (1 - x) * ga) :
    Gx ^ 2 - ex ^ 2 = 4 * x * (1 - x) * ga * gb := by
  subst eex eGx
  ring

end VelocitySelectedResonancesInADoppler
